import Mathlib

/-!
# Barrier coefficients of the first correction to VPT2 in semiclassical transition-state theory

Consider a symmetric barrier V = V₀(1 − u² + f4·u⁴ − f6·u⁶ + …), with u = q/a, width a, mass μ and imaginary frequency iΩ, uncoupled from transverse modes. Put et = ħΩ/(4V₀) and L² = ħ/(2μΩ). The coefficients c₄, c₆ of q⁴, q⁶ in V satisfy c₄L⁴ = f4·et·ħΩ/4 and c₆L⁶ = −f6·et²·ħΩ/4.

At imaginary action ħ·i·s, the first energy correction beyond second-order vibrational perturbation theory (VPT2) is −(ys³ + zs). Perturbing a harmonic oscillator with quantum number nn and coordinate X = b + b† (ladder operators), then continuing to imaginary frequency, gives y = −20c₆L⁶ − 68(c₄L⁴)²/(ħΩ) and z = 25c₆L⁶ + 67(c₄L⁴)²/(ħΩ). These relations and the matrix elements of X⁴ are taken as given; the theorems prove algebraic steps.
-/

open Real

namespace BarrierCoefficientsOfTheFirstCorrection

/-- For nn > 0, the sum of |⟨j′|X⁴|nn⟩|²/(j′ − nn) over j′ = nn ± 2 and nn ± 4, with the squared matrix elements written out as polynomials, equals 68(nn + 1/2)³ + 67(nn + 1/2). This sum is the negative of the second-order perturbation sum for X⁴. -/
theorem quartic_second_order_sum_closed_form (nn : ℝ) (hnn : 0 < nn) :
    ((4 * nn + 6) ^ 2 * (nn + 1) * (nn + 2) - (4 * nn - 2) ^ 2 * nn * (nn - 1)) / 2 + ((nn + 1) * (nn + 2) * (nn + 3) * (nn + 4) - nn * (nn - 1) * (nn - 2) * (nn - 3)) / 4 = 68 * (nn + 1 / 2) ^ 3 + 67 * (nn + 1 / 2) := by
  ring

/-- For positive f4, f6 and et, inserting c₄L⁴/(ħΩ) = f4·et/4 and c₆L⁶/(ħΩ) = −f6·et²/4 into the expression for the cubic coefficient y gives y/(ħΩ) = (5·f6 − (17/4)·f4²)·et². -/
theorem cubic_action_coefficient_from_barrier_shape (f4 f6 et : ℝ) (hf4 : 0 < f4) (hf6 : 0 < f6) (het : 0 < et) :
    (-20) * ((-f6) * et ^ 2 / 4) - 68 * (f4 * et / 4) ^ 2 = (5 * f6 - 17 / 4 * f4 ^ 2) * et ^ 2 := by
  ring

/-- For positive f4, f6 and et, inserting c₄L⁴/(ħΩ) = f4·et/4 and c₆L⁶/(ħΩ) = −f6·et²/4 into the expression for the linear coefficient z gives z/(ħΩ) = ((67/16)·f4² − (25/4)·f6)·et². -/
theorem linear_action_coefficient_from_barrier_shape (f4 f6 et : ℝ) (hf4 : 0 < f4) (hf6 : 0 < f6) (het : 0 < et) :
    25 * ((-f6) * et ^ 2 / 4) + 67 * (f4 * et / 4) ^ 2 = (67 / 16 * f4 ^ 2 - 25 / 4 * f6) * et ^ 2 := by
  ring

end BarrierCoefficientsOfTheFirstCorrection
